import Mathlib

/-!
# Separated solution for the pressure in a thin gap being evacuated

An isothermal ideal gas flows out of the thin gap between two long, rigid, parallel strips whose edges are held at zero pressure. The viscosity μ is constant, the gas sticks to the walls, inertia is neglected and the walls release no gas. The pressure p then obeys ∂p/∂t = (D/2) ∂²(p²)/∂x², where x is the distance from the centre line across the width, D = h²/(12μ) and h is the gap height.

The solution considered is a product of a time factor and a profile f(ξ), with ξ = x/w, f(0) = 1 and f(±1) = 0. Here w is half the strip width, Psep is the time factor at time t, equal to the centre pressure, and tau is a constant of integration with the unit of time. The profile enters through g = f², which obeys d²g/dξ² = −lam·√g with the separation constant lam.
-/

open Real

namespace SeparatedSolutionForThePressureIn

/-- The centre pressure 2w²/(lam·D·(t + tau)) of the separated solution falls at a rate proportional to its square. Its time derivative is −lam·D·Psep²/(2w²). -/
theorem centre_pressure_decay_rate_quadratic (t tau lam D w Psep : ℝ) (ht : 0 < t) (htau : 0 < tau) (hlam : 0 < lam) (hD : 0 < D)
    (hw : 0 < w) (ePsep : Psep = 2 * w ^ 2 / (lam * D * (t + tau))) :
    deriv (fun t ↦ 2 * w ^ 2 / (lam * D * (t + tau))) t = (-lam) * D * Psep ^ 2 / (2 * w ^ 2) := by
  subst ePsep
  have hder : HasDerivAt (fun t ↦ 2 * w ^ 2 / (lam * D * (t + tau))) _ t :=
    (hasDerivAt_const _ (2 * w ^ 2)).fun_div (((hasDerivAt_id' _).add_const tau).const_mul (lam * D)) (by positivity)
  rw [hder.deriv]
  field_simp
  ring

/-- The expression 2·lam·(1 − g^(3/2))/3 for half the square of the slope dg/dξ has the derivative −lam·√g with respect to g. -/
theorem deriv_half_sq_slope_of_squared_profile (lam g : ℝ) (hlam : 0 < lam) (hg : 0 < g) :
    deriv (fun g ↦ 2 * lam * (1 - (√g) ^ 3) / 3) g = (-lam) * √g := by
  have hder : HasDerivAt (fun g ↦ 2 * lam * (1 - (√g) ^ 3) / 3) _ g :=
    (((((hasDerivAt_id' _).sqrt (by positivity)).fun_pow 3).const_sub 1).const_mul (2 * lam)).div_const 3
  rw [hder.deriv]
  field_simp
  ring

end SeparatedSolutionForThePressureIn
